import Mathlib

/-!
# Fisher information on trench depth from three reflectance channels with a shared offset

The depth z of a trench array is inferred from its infrared reflectance at three wavenumbers. The array is modelled as a uniform, lossless layer of thickness z and effective refractive index n at normal incidence. Two reflected waves with constant real amplitudes give the reflectance A + b cos(4π·n·nu·z), where nu is the reciprocal vacuum wavelength, A the sum of the squared amplitudes and b twice their product.

Each reading carries independent Gaussian noise of standard deviation s, and all three share a Gaussian offset of standard deviation w. Both have mean zero, are independent of each other and have known variances that do not depend on z. The sensitivities g1, g2, g3 are the derivatives of the three reflectances with respect to z, here taken as positive. Their sum is sum1, their mean m3, the sum of their squares sum2, and the sum of their squared deviations from m3 is D3. F3 is the Fisher information on z.
-/

open Real

namespace FisherInformationOnTrenchDepthFrom

/-- The Fisher information F3 is the sum of a term in the deviations of the sensitivities from their mean, D3/s², and a term in the mean sensitivity, 3·m3²/(s² + 3w²). The offset's standard deviation w appears only in the second term. -/
theorem fisher_information_eq_deviation_term_add_mean_term (s w g1 g2 g3 sum1 m3 D3 sum2 F3 : ℝ) (hs : 0 < s) (hw : 0 < w) (hg1 : 0 < g1)
    (hg2 : 0 < g2) (hg3 : 0 < g3) (esum1 : sum1 = g1 + g2 + g3) (em3 : m3 = sum1 / 3)
    (eD3 : D3 = (g1 - m3) ^ 2 + (g2 - m3) ^ 2 + (g3 - m3) ^ 2)
    (esum2 : sum2 = g1 ^ 2 + g2 ^ 2 + g3 ^ 2)
    (eF3 : F3 = (sum2 - w ^ 2 * sum1 ^ 2 / (s ^ 2 + 3 * w ^ 2)) / s ^ 2) :
    F3 = D3 / s ^ 2 + 3 * m3 ^ 2 / (s ^ 2 + 3 * w ^ 2) := by
  subst eF3 esum2 eD3 em3 esum1
  field_simp
  ring

/-- Relative to the offset-free value sum2/s², the fraction of Fisher information lost to the shared offset is the product of sum1²/(3·sum2), which depends only on the sensitivities, and 3w²/(s² + 3w²), which depends only on the noise and the offset. -/
theorem fractional_information_loss_eq_product (s w g1 g2 g3 sum1 sum2 F3 : ℝ) (hs : 0 < s) (hw : 0 < w) (hg1 : 0 < g1) (hg2 : 0 < g2)
    (hg3 : 0 < g3) (esum1 : sum1 = g1 + g2 + g3) (esum2 : sum2 = g1 ^ 2 + g2 ^ 2 + g3 ^ 2)
    (eF3 : F3 = (sum2 - w ^ 2 * sum1 ^ 2 / (s ^ 2 + 3 * w ^ 2)) / s ^ 2) :
    1 - F3 * s ^ 2 / sum2 = sum1 ^ 2 / (3 * sum2) * 3 * w ^ 2 / (s ^ 2 + 3 * w ^ 2) := by
  subst eF3 esum2 esum1
  field_simp
  ring

/-- The derivative of the reflectance with respect to the trench depth z is −4π·n·nu·b·sin(4π·n·nu·z). -/
theorem deriv_reflectance_wrt_depth (A b n nu z : ℝ) (hA : 0 < A) (hb : 0 < b) (hn : 0 < n) (hnu : 0 < nu) (hz : 0 < z) :
    deriv (fun z ↦ A + b * cos (4 * π * n * nu * z)) z = (-4) * π * n * nu * b * sin (4 * π * n * nu * z) := by
  have hder : HasDerivAt (fun z ↦ A + b * cos (4 * π * n * nu * z)) _ z :=
    (((hasDerivAt_id' _).const_mul (4 * π * n * nu)).cos.const_mul b).const_add A
  rw [hder.deriv]
  ring

end FisherInformationOnTrenchDepthFrom
